import Mathlib

/-!
# Extrapolation length and threshold gain of a diffusive random laser

In a random laser, light is scattered inside a uniform, unsaturated gain medium and escapes through its boundary. Interference is neglected, the light is nearly isotropic and spreads by diffusion, and none enters from outside. v is the energy velocity and lts the transport mean free path: the mean path between scattering events divided by one minus the mean cosine of the scattering angle. The diffusion coefficient is v·lts/2 in a plane and v·lts/3 in space. The outward energy flux at the boundary is the energy density times 2v/π in a plane and times v/2 in space. The extrapolation length is the diffusion coefficient divided by this factor. Rs is the physical radius of a disc in which light travels in the plane. With the disc's edge moved outwards by the extrapolation length, its threshold net gain coefficient is a constant times lts/(Rs + π·lts/4)².
-/

open Real

namespace ExtrapolationLengthAndThresholdGainOf

/-- For light travelling in a plane, the diffusion coefficient divided by the ratio of outward flux to energy density at the boundary gives an extrapolation length of π/4 times the transport mean free path. -/
theorem extrapolation_length_in_plane (v lts : ℝ) (hv : 0 < v) (hlts : 0 < lts) :
    v * lts / 2 / (2 * v / π) = π * lts / 4 := by
  field_simp
  ring

/-- For light travelling in all directions of space, the diffusion coefficient divided by the ratio of outward flux to energy density at the boundary gives an extrapolation length of 2/3 of the transport mean free path. -/
theorem extrapolation_length_in_space (v lts : ℝ) (hv : 0 < v) (hlts : 0 < lts) :
    v * lts / 3 / (v / 2) = 2 * lts / 3 := by
  field_simp

/-- For a disc of fixed radius, the derivative of the logarithm of the threshold gain coefficient with respect to the transport mean free path is (Rs − π·lts/4)/(lts·(Rs + π·lts/4)). -/
theorem log_deriv_disc_threshold_gain (Rs lts : ℝ) (hRs : 0 < Rs) (hlts : 0 < lts) :
    deriv (fun lts ↦ log (lts / (Rs + π * lts / 4) ^ 2)) lts = (Rs - π * lts / 4) / (lts * (Rs + π * lts / 4)) := by
  have hder : HasDerivAt (fun lts ↦ log (lts / (Rs + π * lts / 4) ^ 2)) _ lts :=
    ((hasDerivAt_id' _).fun_div (((((hasDerivAt_id' _).const_mul π).div_const 4).const_add Rs).fun_pow 2) (by positivity)).log (by positivity)
  rw [hder.deriv]
  field_simp
  ring

end ExtrapolationLengthAndThresholdGainOf
